import Mathlib

/-!
# Arithmetic intensity of matrix products in the roofline model

A processor performs at most Pp flop/s and exchanges at most Bb bytes/s between fast and slow memory. Arithmetic intensity is flop per byte moved; a word has 8 bytes, a multiply-add costs 2 flop. In the first theorem, w is the work in flop and u the intensity; in the last, u is one core's fast-memory capacity in words.

The products are Xᵀy and XᵀY, with real X (k×m), Y (k×n) and y (length k). The following counts are premises. For Xᵀy, each input is read once and each result written once. For XᵀY, each b×b result tile (b dividing m and n) stays in fast memory until complete, moving 2kb+b² words. Any single-core schedule for XᵀY contains at least mnk/(√u)³−1 full segments of 2u arrivals (loads or accumulator creations), and transfers are at least as numerous as arrivals.
-/

open Real

namespace ArithmeticIntensityOfMatrixProductsIn

/-- When the arithmetic time w/Pp and the transfer time w/(u·Bb) add, work divided by total time equals Pp·u/(u + Pp/Bb), where u is the arithmetic intensity. -/
theorem rate_without_overlap (w u Pp Bb : ℝ) (hw : 0 < w) (hu : 0 < u) (hPp : 0 < Pp) (hBb : 0 < Bb) :
    w / (w / Pp + w / (u * Bb)) = Pp * u / (u + Pp / Bb) := by
  field_simp

/-- For the matrix-vector product, 2km flop divided by 8(km + k + m) bytes gives the intensity 1/(4(1 + 1/m + 1/k)). -/
theorem matrix_vector_intensity (m k : ℝ) (hm : 0 < m) (hk : 0 < k) :
    2 * k * m / (8 * (k * m + k + m)) = 1 / (4 * (1 + 1 / m + 1 / k)) := by
  field_simp
  ring

/-- For the matrix product with b×b tiles, 2mnk flop divided by 8mnk(2/b + 1/k) bytes gives the intensity (b/8)/(1 + b/(2k)). -/
theorem square_tile_intensity (m n k b : ℝ) (hm : 0 < m) (hn : 0 < n) (hk : 0 < k) (hb : 0 < b) :
    2 * m * n * k / (8 * m * n * k * (2 / b + 1 / k)) = b / 8 / (1 + b / (2 * k)) := by
  field_simp

/-- For a fast memory of u words, the expression for the traffic lower bound, 8 bytes times 2u words per segment times mnk/(√u)³ − 1 segments, equals 8(2mnk/√u − 2u) bytes. -/
theorem segment_traffic_expression_simplified (m n k u : ℝ) (hm : 0 < m) (hn : 0 < n) (hk : 0 < k) (hu : 0 < u) :
    8 * 2 * u * (m * n * k / (√u) ^ 3 - 1) = 8 * (2 * m * n * k / √u - 2 * u) := by
  grind

end ArithmeticIntensityOfMatrixProductsIn
